import Mathlib

/-!
# Diffusion and migration in a binary salt film at a cathode

A stagnant, electroneutral film of a dilute, ideal binary salt solution lies between a cathode at position x = 0 and well-mixed solution at x = d. Ion fluxes follow the Nernst–Planck equations with constant diffusivities Dp (cation) and Dm (anion). The cation has charge number zp, the anion −zm.

In the steady film with a blocked anion, the cation concentration is cplus = cs + G·x, with surface value cs and constant gradient G; the anion concentration is cminus. The dimensionless potential ψ = Fφ/(RT), set to zero at x = d, is log((cs + G·x)/(cs + G·d))/zm.

For general fluxes, g = zp·cplus = zm·cminus, gp is dg/dx and w is g·dψ/dx. Sig = zp·Dp + zm·Dm is the diffusivity sum weighted by charge numbers, tp the cation transport number and Ds the salt diffusivity.
-/

open Real

namespace DiffusionAndMigrationInABinary

/-- For the linear concentration profile and the logarithmic potential ψ, the anion concentration gradient equals zm·cminus·dψ/dx. Diffusion and migration of the anion therefore cancel at each point x > 0. -/
theorem anion_diffusion_balances_migration (x d cs G zp zm cplus cminus : ℝ) (hx : 0 < x) (hd : 0 < d) (hcs : 0 < cs) (hG : 0 < G)
    (hzp : 0 < zp) (hzm : 0 < zm) (ecplus : cplus = cs + G * x)
    (ecminus : cminus = zp * cplus / zm) :
    deriv (fun x ↦ zp * (cs + G * x) / zm) x = zm * cminus * deriv (fun x ↦ log ((cs + G * x) / (cs + G * d)) / zm) x := by
  subst ecminus ecplus
  have hder1 : HasDerivAt (fun x ↦ zp * (cs + G * x) / zm) _ x :=
    ((((hasDerivAt_id' _).const_mul G).const_add cs).const_mul zp).div_const zm
  have hder2 : HasDerivAt (fun x ↦ log ((cs + G * x) / (cs + G * d)) / zm) _ x :=
    (((((hasDerivAt_id' _).const_mul G).const_add cs).div_const (cs + G * d)).log (by positivity)).div_const zm
  rw [hder1.deriv, hder2.deriv]
  field_simp

/-- For the same profile and potential, the cation flux towards the cathode, diffusion plus migration, is Dp·(1 + zp/zm)·G. This is 1 + zp/zm times the diffusion term Dp·G. -/
theorem cation_flux_with_migration_factor (x d cs G zp zm Dp cplus : ℝ) (hx : 0 < x) (hd : 0 < d) (hcs : 0 < cs) (hG : 0 < G)
    (hzp : 0 < zp) (hzm : 0 < zm) (hDp : 0 < Dp) (ecplus : cplus = cs + G * x) :
    Dp * (deriv (fun x ↦ cs + G * x) x + zp * cplus * deriv (fun x ↦ log ((cs + G * x) / (cs + G * d)) / zm) x) = Dp * (1 + zp / zm) * G := by
  subst ecplus
  have hder1 : HasDerivAt (fun x ↦ cs + G * x) _ x :=
    ((hasDerivAt_id' _).const_mul G).const_add cs
  have hder2 : HasDerivAt (fun x ↦ log ((cs + G * x) / (cs + G * d)) / zm) _ x :=
    (((((hasDerivAt_id' _).const_mul G).const_add cs).div_const (cs + G * d)).log (by positivity)).div_const zm
  rw [hder1.deriv, hder2.deriv]
  field_simp

/-- The Nernst–Planck cation flux times zp equals tp times the current density divided by F, minus Ds·dg/dx. Flux and current density are both counted positive away from the cathode. -/
theorem cation_flux_eq_transport_share_sub_salt_diffusion (zp zm Dp Dm gp w Sig Ds tp : ℝ) (hzp : 0 < zp) (hzm : 0 < zm) (hDp : 0 < Dp)
    (hDm : 0 < Dm) (hgp : 0 < gp) (hw : 0 < w) (eSig : Sig = zp * Dp + zm * Dm)
    (eDs : Ds = (zp + zm) * Dp * Dm / Sig) (etp : tp = zp * Dp / Sig) :
    (-Dp) * (gp + zp * w) = tp * ((-Dp) * (gp + zp * w) + Dm * (gp - zm * w)) - Ds * gp := by
  subst etp eDs eSig
  field_simp
  ring

/-- The salt diffusivity divided by one minus the cation transport number equals the cation diffusivity times 1 + zp/zm. -/
theorem salt_diffusivity_div_one_sub_transport_number (zp zm Dp Dm Sig Ds tp : ℝ) (hzp : 0 < zp) (hzm : 0 < zm) (hDp : 0 < Dp) (hDm : 0 < Dm)
    (hne : 1 - tp ≠ 0) (eSig : Sig = zp * Dp + zm * Dm)
    (eDs : Ds = (zp + zm) * Dp * Dm / Sig) (etp : tp = zp * Dp / Sig) :
    Ds / (1 - tp) = Dp * (1 + zp / zm) := by
  subst etp eDs eSig
  field_simp
  ring

end DiffusionAndMigrationInABinary
